import Mathlib

/-!
# Expected latent defects of a good die, given its neighbours' killer defects

A die with no killer defects has n neighbours of equal area, which carry k killer defects in total. All n + 1 dies share one local density λ of killer defects per die, gamma distributed with mean L and shape a (rate a/L). Given λ, the killer counts are independent Poisson variables of mean λ. The good die's latent defect count is Poisson with mean gλ, independent of them given λ, so g is the mean number of latent defects per killer defect. Bayes' theorem gives the good die's expected latent count as g(a + k)/(a/L + n + 1), or gLa/(a + L) if the neighbours are not inspected. The theorems take these expressions as given and prove algebraic identities for them, with a, L, g, k and n positive real numbers.
-/

open Real

namespace ExpectedLatentDefectsOfAGood

/-- The expected latent count g(a + k)/(a/L + n + 1) equals gL(a + k)/(a + (n + 1)L). -/
theorem expected_latent_count_closed_form (a L g k n : ℝ) (ha : 0 < a) (hL : 0 < L) (hg : 0 < g) (hk : 0 < k) (hn : 0 < n) :
    g * (a + k) / (a / L + n + 1) = g * L * (a + k) / (a + (n + 1) * L) := by
  field_simp
  ring

/-- The expected latent count gL(a + k)/(a + (n + 1)L) equals g times a weighted mean of the overall density L and the observed density k/(n + 1). The weights are a/(a + (n + 1)L) and (n + 1)L/(a + (n + 1)L), respectively. -/
theorem expected_latent_count_as_weighted_mean (a L g k n : ℝ) (ha : 0 < a) (hL : 0 < L) (hg : 0 < g) (hk : 0 < k) (hn : 0 < n) :
    g * (a / (a + (n + 1) * L) * L + (n + 1) * L / (a + (n + 1) * L) * k / (n + 1)) = g * L * (a + k) / (a + (n + 1) * L) := by
  field_simp

/-- With k set to naL/(a + L), the expression for the expected latent count equals gLa/(a + L), the value for a good die whose neighbours are not inspected. -/
theorem expected_latent_count_at_break_even_eq_uninspected (a L g n : ℝ) (ha : 0 < a) (hL : 0 < L) (hg : 0 < g) (hn : 0 < n) :
    g * L * (a + n * a * L / (a + L)) / (a + (n + 1) * L) = g * L * a / (a + L) := by
  field_simp
  ring

end ExpectedLatentDefectsOfAGood
